import Mathlib

/-!
# Second-order cumulant correction to the free energy of an anharmonic oscillator

A particle of mass Ms at position x is in equilibrium at temperature T in the potential V = Kx²/2 + g3·x³ + g4·x⁴. The force constant K = Ms·ws² is written Ks or Kss; ws is the harmonic angular frequency and hb is ħ. Further, y = hb·ws/(2k_BT), cy = coth y, and l2s = hb/(2·Ms·ws) is the harmonic ground state's mean square displacement. The harmonic internal energy is U₀ = hb·ws·cy/2.

The free-energy shift dFs, to order g4 and g3², is taken as given: the sum of the first-cumulant term 3·g4·l2s²·cy² and the second-cumulant term −g3²·l2s³·(15cy² − 4)/(hb·ws). The coefficient As is 3g4/K² − 15g3²/(2K³).

For a Morse bond Ds·(1 − exp(−aa·x))², with well depth Ds and inverse range aa, the Taylor coefficients give K = 2·Ds·aa², g3 = −Ds·aa³ and g4 = 7·Ds·aa⁴/12.
-/

open Real

namespace SecondOrderCumulantCorrectionToThe

/-- For positive x, g3, g4 and Ks, the quantity V/x² = Ks/2 + g3·x + g4·x² equals the constant (Ks − g3²/(2g4))/2 plus g4·(x + g3/(2g4))². -/
theorem potential_over_x_sq_completed_square (x g3 g4 Ks : ℝ) (hx : 0 < x) (hg3 : 0 < g3) (hg4 : 0 < g4) (hKs : 0 < Ks) :
    Ks / 2 + g3 * x + g4 * x ^ 2 = (Ks - g3 ^ 2 / (2 * g4)) / 2 + g4 * (x + g3 / (2 * g4)) ^ 2 := by
  field_simp
  ring

/-- For positive parameters, the sum dFs of the two cumulant terms equals As·U₀² plus the temperature-independent term g3²·(hb·ws)²/(2Kss³). -/
theorem free_energy_shift_in_terms_of_harmonic_energy (y hb Ms ws g3 g4 Kss As cy l2s dFs : ℝ) (hy : 0 < y) (hhb : 0 < hb) (hMs : 0 < Ms)
    (hws : 0 < ws) (hg3 : 0 < g3) (hg4 : 0 < g4) (eKss : Kss = Ms * ws ^ 2)
    (eAs : As = 3 * g4 / Kss ^ 2 - 15 * g3 ^ 2 / (2 * Kss ^ 3)) (ecy : cy = 1 / tanh y)
    (el2s : l2s = hb / (2 * Ms * ws))
    (edFs : dFs = 3 * g4 * l2s ^ 2 * cy ^ 2 - g3 ^ 2 * l2s ^ 3 * (15 * cy ^ 2 - 4) / (hb * ws)) :
    dFs = As * (hb * ws * cy / 2) ^ 2 + g3 ^ 2 * (hb * ws) ^ 2 / (2 * Kss ^ 3) := by
  subst edFs el2s ecy eAs eKss
  field_simp
  ring

/-- When g3² = 2·Ks·g4/5, the quartic and cubic contributions to the coefficient As cancel. -/
theorem anharmonic_coefficient_vanishes_at_balanced_couplings (g4 Ks : ℝ) (hg4 : 0 < g4) (hKs : 0 < Ks) :
    3 * g4 / Ks ^ 2 - 15 * (2 * Ks * g4 / 5) / (2 * Ks ^ 3) = 0 := by
  field_simp
  ring

/-- With the Morse values of K and g4, the quartic contribution 3g4/K² to As equals 7/(16Ds). -/
theorem morse_quartic_contribution (Ds aa : ℝ) (hDs : 0 < Ds) (haa : 0 < aa) :
    3 * (7 * Ds * aa ^ 4 / 12) / (2 * Ds * aa ^ 2) ^ 2 = 7 / (16 * Ds) := by
  field_simp
  ring

/-- With the Morse values of K and g3, the cubic term 15g3²/(2K³), which enters As with a minus sign, equals 15/(16Ds). -/
theorem morse_cubic_contribution_magnitude (Ds aa : ℝ) (hDs : 0 < Ds) (haa : 0 < aa) :
    15 * (Ds * aa ^ 3) ^ 2 / (2 * (2 * Ds * aa ^ 2) ^ 3) = 15 / (16 * Ds) := by
  field_simp
  ring

end SecondOrderCumulantCorrectionToThe
